import Mathlib

/-!
# Energy of a hole pocket in the Shraiman–Siggia spiral

A lightly doped square-lattice antiferromagnet is at zero temperature with uniform hole density. Its classical staggered magnetisation twists with wavevector Q, costing rs·Q²/2 per area; rs is the spin stiffness. Holes of mass ms fill two parabolic pockets, each with two pseudospin bands. For one pocket, q is the component of Q along its diagonal, na its hole density, and p its polarisation: the bands have densities (na ± p)/2 and are shifted in energy by ∓gs·q, where gs is the coupling. The holes have no other interaction. Each band has density of states Ns = ms/(2π·hb²) per area, with hb the reduced Planck constant, and kinetic energy equal to its density squared over 2·Ns. Energies are per area, and all variables are taken positive. The dimensionless coupling is λ = ms·gs²/(π·hb²·rs).
-/

open Real

namespace EnergyOfAHolePocketIn

/-- The kinetic and shift energies of a pocket's two bands, with densities (na ± p)/2 and shifts ∓gs·q, add up to (na² + p²)/(4·Ns) − gs·q·p. -/
theorem two_band_energy_of_pocket (Ns gs q p na : ℝ) (hNs : 0 < Ns) (hgs : 0 < gs) (hq : 0 < q) (hp : 0 < p) (hna : 0 < na) :
    ((na + p) / 2) ^ 2 / (2 * Ns) - gs * q * (na + p) / 2 + ((na - p) / 2) ^ 2 / (2 * Ns) + gs * q * (na - p) / 2 = (na ^ 2 + p ^ 2) / (4 * Ns) - gs * q * p := by
  ring

/-- At polarisation p = 2·Ns·gs·q, the derivative of the pocket's kinetic energy (na² + p²)/(4·Ns) with respect to p equals gs·q. -/
theorem kinetic_energy_slope_balances_band_shift (Ns gs q na : ℝ) (hNs : 0 < Ns) (hgs : 0 < gs) (hq : 0 < q) (hna : 0 < na) :
    deriv (fun p ↦ (na ^ 2 + p ^ 2) / (4 * Ns)) (2 * Ns * gs * q) = gs * q := by
  have hder : HasDerivAt (fun p ↦ (na ^ 2 + p ^ 2) / (4 * Ns)) _ (2 * Ns * gs * q) :=
    (((hasDerivAt_id' _).fun_pow 2).const_add (na ^ 2)).div_const (4 * Ns)
  rw [hder.deriv]
  field_simp
  ring

/-- With the density of states Ns = ms/(2π·hb²), the combination 2·Ns·gs²/rs equals λ = ms·gs²/(π·hb²·rs). -/
theorem dimensionless_coupling_from_density_of_states (hb ms rs gs : ℝ) (hhb : 0 < hb) (hms : 0 < ms) (hrs : 0 < rs) (hgs : 0 < gs) :
    2 * (ms / (2 * π * hb ^ 2)) * gs ^ 2 / rs = ms * gs ^ 2 / (π * hb ^ 2 * rs) := by
  ring

/-- At twist q = gs·p/rs, the derivative of the twist energy rs·q²/2 with respect to q equals gs·p. -/
theorem twist_energy_slope_balances_polarisation (rs gs p : ℝ) (hrs : 0 < rs) (hgs : 0 < gs) (hp : 0 < p) :
    deriv (fun q ↦ rs * q ^ 2 / 2) (gs * p / rs) = gs * p := by
  have hder : HasDerivAt (fun q ↦ rs * q ^ 2 / 2) _ (gs * p / rs) :=
    (((hasDerivAt_id' _).fun_pow 2).const_mul rs).div_const 2
  rw [hder.deriv]
  grind

/-- At q = gs·p/rs, the twist energy rs·q²/2, the pocket's kinetic energy and the coupling energy −gs·q·p add up to (na² + (1 − λ)·p²)/(4·Ns), where λ = 2·Ns·gs²/rs. -/
theorem pocket_energy_at_balanced_twist (Ns rs gs p na : ℝ) (hNs : 0 < Ns) (hrs : 0 < rs) (hgs : 0 < gs) (hp : 0 < p)
    (hna : 0 < na) :
    rs * (gs * p / rs) ^ 2 / 2 + (na ^ 2 + p ^ 2) / (4 * Ns) - gs * (gs * p / rs) * p = (na ^ 2 + (1 - 2 * Ns * gs ^ 2 / rs) * p ^ 2) / (4 * Ns) := by
  field_simp
  ring

end EnergyOfAHolePocketIn
